import Mathlib

/-!
# Error propagation for the noise amplification of a plasma deposition fault monitor

A plasma deposition tool's fault monitor reads ms scaled signals x and forms the residual Qx using a single-response partial least squares model with As latent variables. The eigenvalues of QᵀQ are Gs (the squared spectral norm of Q) once, 1 with multiplicity ks = ms−As−1, and otherwise 0.

Assume x is zero-mean Gaussian noise, independent between channels and readings, with variance vs per channel. Then U = |x|² and q = |Qx|² have means ms·vs and vs·(ks+Gs), with Var U = 2·ms·vs² and Cov(U,q) = 2·vs²·(ks+Gs). From their averages Us and qs over n readings, vs is estimated as Us/ms and Gs as ms·qs/Us − ks. To first order, n times the variance of the latter estimate is 2(ks + Gs² − (ks+Gs)²/ms). These statistical formulas are taken as given; the theorems check calculus and algebra steps.
-/

open Real

namespace ErrorPropagationForTheNoiseAmplification

/-- For the estimate ms·qs/Us − ks of Gs, the derivative with respect to Us at the expected averages, times Var U, equals minus the derivative with respect to qs (at Us = ms·vs and any positive qs), times Cov(U,q). These are the two terms that cancel in the first-order covariance of the estimates of Gs and vs. -/
theorem first_order_covariance_terms_of_gain_and_noise_estimates_cancel (qs ms ks Gs vs : ℝ) (hqs : 0 < qs) (hms : 0 < ms) (hks : 0 < ks) (hGs : 0 < Gs)
    (hvs : 0 < vs) :
    deriv (fun Us ↦ ms * (vs * (ks + Gs)) / Us - ks) (ms * vs) * 2 * ms * vs ^ 2 = -(deriv (fun qs ↦ ms * qs / (ms * vs) - ks) qs * 2 * vs ^ 2 * (ks + Gs)) := by
  have hder1 : HasDerivAt (fun Us ↦ ms * (vs * (ks + Gs)) / Us - ks) _ (ms * vs) :=
    ((hasDerivAt_const _ (ms * (vs * (ks + Gs)))).fun_div (hasDerivAt_id' _) (by positivity)).sub_const ks
  have hder2 : HasDerivAt (fun qs ↦ ms * qs / (ms * vs) - ks) _ qs :=
    (((hasDerivAt_id' _).const_mul ms).div_const (ms * vs)).sub_const ks
  rw [hder1.deriv, hder2.deriv]
  field_simp
  ring

/-- At Gs = 1, where Q is an orthogonal projector, and with ks = ms−As−1, the first-order expression for n times the variance of the estimate of Gs reduces to 2·As·(ms−As)/ms. -/
theorem gain_variance_expression_for_orthogonal_projector (ms As : ℝ) (hms : 0 < ms) (hAs : 0 < As) :
    2 * (ms - As - 1 + 1 ^ 2 - (ms - As - 1 + 1) ^ 2 / ms) = 2 * As * (ms - As) / ms := by
  field_simp
  ring

end ErrorPropagationForTheNoiseAmplification
